import Mathlib

/-!
# Interdiffusion and stress in a bonded amorphous film

A thin amorphous film of species A and B, idealized as having equal atomic volumes, is bonded to a thick wafer that fixes its lateral size. Unequal atomic fluxes along the film normal z change the number of atoms in a material element and so stress the film.

At time zero an element holds p atoms of A and q of B, with fractions fA and fB, and loses them at constant rates u and v. The tracer diffusivities are dA and dB, and mS = fA·dA + fB·dB.

The volume flux V is the atomic volume times the sum of both atomic fluxes, and dv is ∂V/∂z. The lateral stress is s (tension positive), its time derivative sd. The normal stress is zero, so the pressure is −2s/3. The shear viscosity is et, Young's modulus Ys, Poisson's ratio ns, and the relaxation time taus = 6·et·(1 − ns)/Ys.
-/

open Real

namespace InterdiffusionAndStressInABonded

/-- If the stress rate is Ys·dv/(3(1 − ns)) − s/taus, the elastic and viscous lateral strain rates add up to one third of the volume flux divergence dv. -/
theorem lateral_strain_balance_of_stress_rate (et s dv Ys ns taus sd : ℝ) (het : 0 < et) (hs : 0 < s) (hdv : 0 < dv) (hYs : 0 < Ys)
    (hns : 0 < ns) (hne : 3 * (1 - ns) ≠ 0) (hne1 : taus ≠ 0)
    (etaus : taus = 6 * et * (1 - ns) / Ys) (esd : sd = Ys * dv / (3 * (1 - ns)) - s / taus) :
    (1 - ns) * sd / Ys + s / (6 * et) = dv / 3 := by
  subst esd etaus
  grind

/-- For the same stress rate, the pressure −2s/3 changes at the rate −2·Ys·dv/(9(1 − ns)) minus the pressure divided by the relaxation time. -/
theorem pressure_rate_of_stress_rate (et s dv Ys ns taus sd : ℝ) (het : 0 < et) (hs : 0 < s) (hdv : 0 < dv) (hYs : 0 < Ys)
    (hns : 0 < ns) (hne : 3 * (1 - ns) ≠ 0) (hne1 : taus ≠ 0) (hne2 : 9 * (1 - ns) ≠ 0)
    (etaus : taus = 6 * et * (1 - ns) / Ys) (esd : sd = Ys * dv / (3 * (1 - ns)) - s / taus) :
    (-2) * sd / 3 = (-2) * Ys * dv / (9 * (1 - ns)) - (-2) * s / 3 / taus := by
  subst esd etaus
  field_simp
  ring

/-- The relaxation time multiplied by the elastic coefficient 2·Ys/(9(1 − ns)) equals four thirds of the shear viscosity. -/
theorem relaxation_time_mul_source_coefficient (et Ys ns taus : ℝ) (het : 0 < et) (hYs : 0 < Ys) (hns : 0 < ns) (hne : 9 * (1 - ns) ≠ 0)
    (etaus : taus = 6 * et * (1 - ns) / Ys) :
    taus * 2 * Ys / (9 * (1 - ns)) = 4 * et / 3 := by
  subst etaus
  grind

/-- The product of the two weighted mean diffusivities fB·dA + fA·dB and fA·dA + fB·dB, less fA·fB·(dA − dB)², equals dA·dB. -/
theorem weighted_diffusivity_product_identity (p q dA dB fA fB mS : ℝ) (hp : 0 < p) (hq : 0 < q) (hdA : 0 < dA) (hdB : 0 < dB)
    (efA : fA = p / (p + q)) (efB : fB = q / (p + q)) (emS : mS = fA * dA + fB * dB) :
    (fB * dA + fA * dB) * mS - fA * fB * (dA - dB) ^ 2 = dA * dB := by
  subst emS efB efA
  field_simp
  ring

end InterdiffusionAndStressInABonded
